import Mathlib

/-!
# Power-law terms and local slope of Leeson's oscillator phase-noise spectrum

An oscillator consists of a linear series resonator (frequency f₀, loaded quality factor Q_L) and an amplitude-limited sustaining amplifier, tuned to resonance. The amplifier, the only noise source, adds a small random phase with spectral density bw·(1 + q/f). Here f is the offset from the carrier, bw is the white phase-noise level, and q is the flicker corner frequency, so that bw·q is the coefficient of the 1/f flicker noise. The Leeson frequency p = f₀/(2Q_L) is the half-bandwidth of the loaded resonator. Leeson's formula for f ≪ f₀, taken as a premise, gives the spectral density of the output phase as

S(f) = bw·(1 + q/f)·(1 + p²/f²).

The quantities f, p, q and bw are positive, and log is the natural logarithm.
-/

open Real

namespace PowerLawTermsAndLocalSlope

/-- The output phase spectrum S(f) is the sum of four power laws in the offset: bw·q·p²/f³, bw·p²/f², bw·q/f and the white floor bw. -/
theorem leeson_spectrum_eq_sum_of_four_power_laws (f p q bw : ℝ) (hf : 0 < f) (hp : 0 < p) (hq : 0 < q) (hbw : 0 < bw) :
    bw * (1 + q / f) * (1 + p ^ 2 / f ^ 2) = bw * q * p ^ 2 / f ^ 3 + bw * p ^ 2 / f ^ 2 + bw * q / f + bw := by
  ring

/-- The local slope of the output phase spectrum on logarithmic axes, f·d(log S)/df, equals −q/(f + q) − 2p²/(f² + p²). -/
theorem leeson_spectrum_log_log_slope (f p q bw : ℝ) (hf : 0 < f) (hp : 0 < p) (hq : 0 < q) (hbw : 0 < bw) :
    f * deriv (fun f ↦ log (bw * (1 + q / f) * (1 + p ^ 2 / f ^ 2))) f = (-q) / (f + q) - 2 * p ^ 2 / (f ^ 2 + p ^ 2) := by
  have hder : HasDerivAt (fun f ↦ log (bw * (1 + q / f) * (1 + p ^ 2 / f ^ 2))) _ f :=
    (((((hasDerivAt_const _ q).fun_div (hasDerivAt_id' _) (by positivity)).const_add 1).const_mul bw).fun_mul (((hasDerivAt_const _ (p ^ 2)).fun_div ((hasDerivAt_id' _).fun_pow 2) (by positivity)).const_add 1)).log (by positivity)
  rw [hder.deriv]
  field_simp
  ring

end PowerLawTermsAndLocalSlope
